import Mathlib

/-!
# Energy error in hybrid Monte Carlo: a Gaussian exponent identity and the generating function of one mode

Hybrid Monte Carlo samples the canonical distribution at inverse temperature β. Leapfrog trajectories start in equilibrium and are accepted with probability min(1, exp(−Δ)), where Δ = β(H_end − H_start) is the dimensionless energy error and H is the Hamiltonian.

In the first theorem, d is a positive value of Δ and q is the mean of Δ. If Δ is Gaussian, its variance is 2q and its density ρ(d) is proportional to exp[−(d − q)²/(4q)].

In the second theorem, the system is a harmonic crystal with a stable leapfrog step. Here q is the mean of the energy error Δₖ of a single normal mode, and t is the variable of that mode's generating function ⟨exp(−tΔₖ)⟩ = [1 + 2qt(1 − t)]^(−1/2), averaged over starting points. The forms of the density and the generating function are taken as given.
-/

open Real

namespace EnergyErrorInHybridMonteCarlo

/-- For a positive energy error d and a positive mean q, (d − q)² + 4qd = (d + q)². This is the algebraic identity between the exponents of exp(−d)ρ(d) and ρ(−d), each multiplied by −4q. -/
theorem gaussian_energy_error_exponent_identity (q d : ℝ) (hq : 0 < q) (hd : 0 < d) :
    (d - q) ^ 2 + 4 * q * d = (d + q) ^ 2 := by
  ring

/-- For a mode with mean energy error q > 0, the logarithm of the generating function, −½ ln[1 + 2qt(1 − t)], has derivative −q with respect to t at t = 0. -/
theorem mode_log_generating_function_slope_at_zero (q : ℝ) (hq : 0 < q) :
    deriv (fun t ↦ (-log (1 + 2 * q * t * (1 - t))) / 2) 0 = -q := by
  have hder : HasDerivAt (fun t ↦ (-log (1 + 2 * q * t * (1 - t))) / 2) _ 0 :=
    (((((hasDerivAt_id' _).const_mul (2 * q)).fun_mul ((hasDerivAt_id' _).const_sub 1)).const_add 1).log (by positivity)).fun_neg.div_const 2
  rw [hder.deriv]
  ring

end EnergyErrorInHybridMonteCarlo
